import Mathlib

/-!
# Maxwell–Wagner relaxation of an insulator on silicon

An ideal insulator (permittivity eo, thickness thox) lies on uniform ohmic silicon (permittivity es, thickness thsi, conductivity sg) between metal plates, the back one grounded without contact drop. Fields are one-dimensional and quasi-static; material constants are frequency-independent. Per unit area, xa = eo/thox and xb = es/thsi are the layer capacitances, xg = sg/thsi the silicon conductance, cinfS the series capacitance, and dcS = xa−cinfS. The relaxation time is tauS = (xa+xb)/xg, also written ta; t and tp are times, w is angular frequency, u = w·tauS. At top-plate voltage Vv and interface sheet charge qq, the silicon voltage is (xa·Vv+qq)/(xa+xb), and qq changes at −xg times this voltage. Starting uncharged, qq is qstep after a step to V0, and qcos under V0·cos(w·t). For the cosine drive, the steady-state top-plate charge is V0·(cpS·cos(w·t)+cppS·sin(w·t)); cpS is the capacitance, cppS the loss part.
-/

open Real

namespace MaxwellWagnerRelaxationOfAnInsulator

/-- The insulator capacitance exceeds the series capacitance of the two layers by xa²/(xa + xb). -/
theorem insulator_minus_series_capacitance (xa xb cinfS dcS : ℝ) (hxa : 0 < xa) (hxb : 0 < xb)
    (ecinfS : cinfS = xa * xb / (xa + xb)) (edcS : dcS = xa ^ 2 / (xa + xb)) :
    xa - cinfS = dcS := by
  subst edcS ecinfS
  field_simp
  ring

/-- At the angular frequency w = xg/(xa + xb), the capacitance cinfS + dcS/(1 + (w·tauS)²) is the mean of the insulator capacitance and the series capacitance. -/
theorem capacitance_midway_at_relaxation_frequency (xa xb xg cinfS : ℝ) (hxa : 0 < xa) (hxb : 0 < xb) (hxg : 0 < xg)
    (ecinfS : cinfS = xa * xb / (xa + xb)) :
    xa * xb / (xa + xb) + xa ^ 2 / (xa + xb) / (1 + (xg / (xa + xb) * ((xa + xb) / xg)) ^ 2) = (xa + cinfS) / 2 := by
  subst ecinfS
  field_simp
  ring

/-- The normalized loss part cppS/dcS = u/(1 + u²) has the derivative (1 − u²)/(1 + u²)² with respect to u. -/
theorem deriv_normalized_loss_part (u : ℝ) (hu : 0 < u) :
    deriv (fun u ↦ u / (1 + u ^ 2)) u = (1 - u ^ 2) / (1 + u ^ 2) ^ 2 := by
  have hder : HasDerivAt (fun u ↦ u / (1 + u ^ 2)) _ u :=
    (hasDerivAt_id' _).fun_div (((hasDerivAt_id' _).fun_pow 2).const_add 1) (by positivity)
  rw [hder.deriv]
  ring

/-- The relaxation frequency, the silicon conductance divided by the sum of the layer capacitances, equals sg/(es + eo·thsi/thox). -/
theorem relaxation_frequency_in_material_constants (eo es thox thsi sg : ℝ) (heo : 0 < eo) (hes : 0 < es) (hthox : 0 < thox)
    (hthsi : 0 < thsi) (hsg : 0 < sg) :
    sg / thsi / (eo / thox + es / thsi) = sg / (es + eo * thsi / thox) := by
  field_simp
  ring

/-- The top-plate charge, xa times the insulator voltage (xb·Vv − qq)/(xa + xb), equals cinfS·Vv minus the fraction xa/(xa + xb) of the interface charge. -/
theorem plate_charge_from_voltage_and_interface_charge (xa xb Vv qq cinfS : ℝ) (hxa : 0 < xa) (hxb : 0 < xb)
    (ecinfS : cinfS = xa * xb / (xa + xb)) :
    xa * (xb * Vv - qq) / (xa + xb) = cinfS * Vv - xa * qq / (xa + xb) := by
  subst ecinfS
  ring

/-- After a voltage step, the interface charge −xa·V0·(1 − exp(−t/tauS)) has a time derivative equal to −xg times the silicon voltage. -/
theorem step_interface_charge_solves_rate_equation (xa xb xg t V0 tauS qstep : ℝ) (hxa : 0 < xa) (hxb : 0 < xb) (hxg : 0 < xg) (ht : 0 < t)
    (hV0 : 0 < V0) (etauS : tauS = (xa + xb) / xg)
    (eqstep : qstep = (-xa) * V0 * (1 - exp ((-t) / tauS))) :
    deriv (fun t ↦ (-xa) * V0 * (1 - exp ((-t) / ((xa + xb) / xg)))) t = (-xg) * (xa * V0 + qstep) / (xa + xb) := by
  subst eqstep etauS
  have hder : HasDerivAt (fun t ↦ (-xa) * V0 * (1 - exp ((-t) / ((xa + xb) / xg)))) _ t :=
    (((hasDerivAt_id' _).fun_neg.div_const ((xa + xb) / xg)).exp.const_sub 1).const_mul ((-xa) * V0)
  rw [hder.deriv]
  field_simp
  ring

/-- With the interface charge qstep, the top-plate charge is the constant cinfS·V0 plus the growing part dcS·V0·(1 − exp(−t/tauS)). -/
theorem plate_charge_after_voltage_step (xa xb xg t V0 cinfS dcS tauS qstep : ℝ) (hxa : 0 < xa) (hxb : 0 < xb) (hxg : 0 < xg)
    (ht : 0 < t) (hV0 : 0 < V0) (ecinfS : cinfS = xa * xb / (xa + xb))
    (edcS : dcS = xa ^ 2 / (xa + xb)) (etauS : tauS = (xa + xb) / xg)
    (eqstep : qstep = (-xa) * V0 * (1 - exp ((-t) / tauS))) :
    cinfS * V0 - xa * qstep / (xa + xb) = V0 * (cinfS + dcS * (1 - exp ((-t) / tauS))) := by
  subst eqstep etauS edcS ecinfS
  ring

/-- As a function of tp, ta·exp(tp/ta)·(cos(w·tp) + w·ta·sin(w·tp))/(1 + w²·ta²) has the derivative exp(tp/ta)·cos(w·tp), the exponentially weighted cosine drive. -/
theorem antiderivative_of_exp_weighted_cosine_drive (w tp ta : ℝ) (hw : 0 < w) (htp : 0 < tp) (hta : 0 < ta) :
    deriv (fun tp ↦ ta * exp (tp / ta) * (cos (w * tp) + w * ta * sin (w * tp)) / (1 + w ^ 2 * ta ^ 2)) tp = exp (tp / ta) * cos (w * tp) := by
  have hder : HasDerivAt (fun tp ↦ ta * exp (tp / ta) * (cos (w * tp) + w * ta * sin (w * tp)) / (1 + w ^ 2 * ta ^ 2)) _ tp :=
    ((((hasDerivAt_id' _).div_const ta).exp.const_mul ta).fun_mul (((hasDerivAt_id' _).const_mul w).cos.fun_add (((hasDerivAt_id' _).const_mul w).sin.const_mul (w * ta)))).div_const (1 + w ^ 2 * ta ^ 2)
  rw [hder.deriv]
  field_simp
  ring

/-- The interface charge qcos satisfies the relaxation equation for the cosine drive: tauS times its time derivative, plus qcos itself, equals −xa·V0·cos(w·t). -/
theorem cosine_interface_charge_solves_rate_equation (xa xb xg w t V0 tauS qcos : ℝ) (hxa : 0 < xa) (hxb : 0 < xb) (hxg : 0 < xg) (hw : 0 < w)
    (ht : 0 < t) (hV0 : 0 < V0) (etauS : tauS = (xa + xb) / xg)
    (eqcos : qcos = (-xa) * V0 * (cos (w * t) + w * tauS * sin (w * t) - exp ((-t) / tauS)) / (1 + (w * tauS) ^ 2)) :
    tauS * deriv (fun t ↦ (-xa) * V0 * (cos (w * t) + w * ((xa + xb) / xg) * sin (w * t) - exp ((-t) / ((xa + xb) / xg))) / (1 + (w * ((xa + xb) / xg)) ^ 2)) t + qcos = (-xa) * V0 * cos (w * t) := by
  subst eqcos etauS
  have hder : HasDerivAt (fun t ↦ (-xa) * V0 * (cos (w * t) + w * ((xa + xb) / xg) * sin (w * t) - exp ((-t) / ((xa + xb) / xg))) / (1 + (w * ((xa + xb) / xg)) ^ 2)) _ t :=
    (((((hasDerivAt_id' _).const_mul w).cos.fun_add (((hasDerivAt_id' _).const_mul w).sin.const_mul (w * ((xa + xb) / xg)))).fun_sub ((hasDerivAt_id' _).fun_neg.div_const ((xa + xb) / xg)).exp).const_mul ((-xa) * V0)).div_const (1 + (w * ((xa + xb) / xg)) ^ 2)
  rw [hder.deriv]
  field_simp
  ring

/-- With the interface charge qcos, the top-plate charge is V0·(cpS·cos(w·t) + cppS·sin(w·t)) minus a transient proportional to exp(−t/tauS). Here cpS = cinfS + dcS/(1 + u²) and cppS = dcS·u/(1 + u²), with u = w·tauS. -/
theorem plate_charge_under_cosine_drive (xa xb xg w t V0 cinfS dcS tauS cpS cppS qcos : ℝ) (hxa : 0 < xa) (hxb : 0 < xb)
    (hxg : 0 < xg) (hw : 0 < w) (ht : 0 < t) (hV0 : 0 < V0)
    (ecinfS : cinfS = xa * xb / (xa + xb)) (edcS : dcS = xa ^ 2 / (xa + xb))
    (etauS : tauS = (xa + xb) / xg) (ecpS : cpS = cinfS + dcS / (1 + (w * tauS) ^ 2))
    (ecppS : cppS = dcS * w * tauS / (1 + (w * tauS) ^ 2))
    (eqcos : qcos = (-xa) * V0 * (cos (w * t) + w * tauS * sin (w * t) - exp ((-t) / tauS)) / (1 + (w * tauS) ^ 2)) :
    cinfS * V0 * cos (w * t) - xa * qcos / (xa + xb) = V0 * (cpS * cos (w * t) + cppS * sin (w * t)) - V0 * dcS * exp ((-t) / tauS) / (1 + (w * tauS) ^ 2) := by
  subst eqcos ecppS ecpS etauS edcS ecinfS
  ring

/-- With the interface charge qstep, the voltage across the silicon is xa·V0/(xa + xb) times the decaying factor exp(−t/tauS). -/
theorem silicon_voltage_decays_after_step (xa xb xg t V0 tauS qstep : ℝ) (hxa : 0 < xa) (hxb : 0 < xb) (hxg : 0 < xg) (ht : 0 < t)
    (hV0 : 0 < V0) (etauS : tauS = (xa + xb) / xg)
    (eqstep : qstep = (-xa) * V0 * (1 - exp ((-t) / tauS))) :
    (xa * V0 + qstep) / (xa + xb) = xa * V0 * exp ((-t) / tauS) / (xa + xb) := by
  subst eqstep etauS
  ring

/-- The relaxation frequency of the stack equals the dielectric relaxation frequency sg/es of the silicon divided by one plus the ratio eo·thsi/(es·thox) of insulator capacitance to silicon capacitance. -/
theorem relaxation_frequency_from_dielectric_frequency (eo es thox thsi sg : ℝ) (heo : 0 < eo) (hes : 0 < es) (hthox : 0 < thox)
    (hthsi : 0 < thsi) (hsg : 0 < sg) :
    sg / (es + eo * thsi / thox) = sg / es / (1 + eo * thsi / (es * thox)) := by
  field_simp

end MaxwellWagnerRelaxationOfAnInsulator
